import Mathlib

/-!
# Radial identities for the orbital shift in the relativistic optimised effective potential

In atomic units, a spherical atom's highest occupied Dirac spinor has large and small radial components Pr, Qr and radial density sig = Pr²+Qr². Its orbital shift, the first-order change when nonlocal exchange replaces local exchange, has components pr = ar·Pr+br·Qr and qr = ar·Qr−br·Pr. The spinor obeys the radial Dirac equations; the shift obeys them with source factor sr (local exchange potential minus the level's own Fock potential minus a constant). Here rr is the radius, ka the quantum number κ, cs the speed of light, en the orbital energy excluding rest energy, and vv the Kohn–Sham potential. The numbers dPr, dQr, dps, dqs represent the rr-derivatives of Pr, Qr, pr, qr. The identities are algebraic and assume Pr, Qr, ar, br, sr, rr, ka, cs, en, vv positive, whereas a bound s₁/₂ level has negative ka and en.
-/

open Real

namespace RadialIdentitiesForTheOrbitalShift

/-- The cross combination Qr·pr − Pr·qr of spinor and shift equals the radial density times br, the coefficient of the shift across (Pr, Qr). -/
theorem cross_combination_eq_density_mul_transverse_coefficient (Pr Qr ar br pr qr sig : ℝ) (hPr : 0 < Pr) (hQr : 0 < Qr) (har : 0 < ar) (hbr : 0 < br)
    (epr : pr = ar * Pr + br * Qr) (eqr : qr = ar * Qr - br * Pr)
    (esig : sig = Pr ^ 2 + Qr ^ 2) :
    Qr * pr - Pr * qr = sig * br := by
  subst esig eqr epr
  ring

/-- With the radial equations for spinor and shift, cs times the product-rule expression for the derivative of Qr·pr − Pr·qr equals the source factor times the radial density. -/
theorem cross_combination_derivative_eq_source_mul_density (Pr Qr ar br sr rr ka cs en vv dPr dQr pr qr dps dqs sig : ℝ) (hPr : 0 < Pr)
    (hQr : 0 < Qr) (har : 0 < ar) (hbr : 0 < br) (hsr : 0 < sr) (hrr : 0 < rr) (hka : 0 < ka)
    (hcs : 0 < cs) (hen : 0 < en) (hvv : 0 < vv)
    (edPr : dPr = (-ka) * Pr / rr + (2 * cs ^ 2 + en - vv) * Qr / cs)
    (edQr : dQr = ka * Qr / rr - (en - vv) * Pr / cs) (epr : pr = ar * Pr + br * Qr)
    (eqr : qr = ar * Qr - br * Pr)
    (edps : dps = (-ka) * pr / rr + (2 * cs ^ 2 + en - vv) * qr / cs + sr * Qr / cs)
    (edqs : dqs = ka * qr / rr - (en - vv) * pr / cs - sr * Pr / cs)
    (esig : sig = Pr ^ 2 + Qr ^ 2) :
    cs * (dQr * pr + Qr * dps - dPr * qr - Pr * dqs) = sr * sig := by
  subst esig edqs edps eqr epr edQr edPr
  field_simp
  ring

/-- With the radial equations, the product-rule expression for the derivative of the overlap Pr·pr + Qr·qr equals −2·ka·(Pr·pr − Qr·qr)/rr + 2·cs·(Qr·pr + Pr·qr). The source terms cancel. -/
theorem spinor_shift_overlap_derivative (Pr Qr ar br sr rr ka cs en vv dPr dQr pr qr dps dqs : ℝ) (hPr : 0 < Pr) (hQr : 0 < Qr)
    (har : 0 < ar) (hbr : 0 < br) (hsr : 0 < sr) (hrr : 0 < rr) (hka : 0 < ka) (hcs : 0 < cs)
    (hen : 0 < en) (hvv : 0 < vv)
    (edPr : dPr = (-ka) * Pr / rr + (2 * cs ^ 2 + en - vv) * Qr / cs)
    (edQr : dQr = ka * Qr / rr - (en - vv) * Pr / cs) (epr : pr = ar * Pr + br * Qr)
    (eqr : qr = ar * Qr - br * Pr)
    (edps : dps = (-ka) * pr / rr + (2 * cs ^ 2 + en - vv) * qr / cs + sr * Qr / cs)
    (edqs : dqs = ka * qr / rr - (en - vv) * pr / cs - sr * Pr / cs) :
    dPr * pr + Pr * dps + dQr * qr + Qr * dqs = (-2) * ka * (Pr * pr - Qr * qr) / rr + 2 * cs * (Qr * pr + Pr * qr) := by
  subst edqs edps eqr epr edQr edPr
  field_simp
  ring

/-- With the radial Dirac equations, the expression 2·(Pr·dPr + Qr·dQr) for the derivative of the radial density equals −2·ka·(Pr² − Qr²)/rr + 4·cs·Pr·Qr. -/
theorem radial_density_derivative (Pr Qr rr ka cs en vv dPr dQr : ℝ) (hPr : 0 < Pr) (hQr : 0 < Qr) (hrr : 0 < rr)
    (hka : 0 < ka) (hcs : 0 < cs) (hen : 0 < en) (hvv : 0 < vv)
    (edPr : dPr = (-ka) * Pr / rr + (2 * cs ^ 2 + en - vv) * Qr / cs)
    (edQr : dQr = ka * Qr / rr - (en - vv) * Pr / cs) :
    2 * (Pr * dPr + Qr * dQr) = (-2) * ka * (Pr ^ 2 - Qr ^ 2) / rr + 4 * cs * Pr * Qr := by
  subst edQr edPr
  field_simp
  ring

/-- With the radial equations, the quotient-rule expression for the derivative of ar = (Pr·pr + Qr·qr)/sig equals −br·B, where B = [2·cs·(Pr² − Qr²) + 4·ka·Pr·Qr/rr]/sig. -/
theorem parallel_coefficient_derivative_proportional_to_transverse (Pr Qr ar br sr rr ka cs en vv dPr dQr pr qr dps dqs sig : ℝ) (hPr : 0 < Pr)
    (hQr : 0 < Qr) (har : 0 < ar) (hbr : 0 < br) (hsr : 0 < sr) (hrr : 0 < rr) (hka : 0 < ka)
    (hcs : 0 < cs) (hen : 0 < en) (hvv : 0 < vv)
    (edPr : dPr = (-ka) * Pr / rr + (2 * cs ^ 2 + en - vv) * Qr / cs)
    (edQr : dQr = ka * Qr / rr - (en - vv) * Pr / cs) (epr : pr = ar * Pr + br * Qr)
    (eqr : qr = ar * Qr - br * Pr)
    (edps : dps = (-ka) * pr / rr + (2 * cs ^ 2 + en - vv) * qr / cs + sr * Qr / cs)
    (edqs : dqs = ka * qr / rr - (en - vv) * pr / cs - sr * Pr / cs)
    (esig : sig = Pr ^ 2 + Qr ^ 2) :
    (dPr * pr + Pr * dps + dQr * qr + Qr * dqs) / sig - (Pr * pr + Qr * qr) * 2 * (Pr * dPr + Qr * dQr) / sig ^ 2 = (-br) * (2 * cs * (Pr ^ 2 - Qr ^ 2) + 4 * ka * Pr * Qr / rr) / sig := by
  subst esig edqs edps eqr epr edQr edPr
  field_simp
  ring

/-- The expression 2·cs·(1 − t)/(1 + t), which is B without its 1/rr term and with t in place of Qr²/Pr², equals 2·cs·(1 + en/cs²) when the large-radius formula t = −en/(2·cs² + en) is inserted. -/
theorem coupling_factor_at_asymptotic_component_ratio (cs en : ℝ) (hcs : 0 < cs) (hen : 0 < en) (hne : 1 - en / (2 * cs ^ 2 + en) ≠ 0) :
    2 * cs * (1 + en / (2 * cs ^ 2 + en)) / (1 - en / (2 * cs ^ 2 + en)) = 2 * cs * (1 + en / cs ^ 2) := by
  field_simp
  ring

end RadialIdentitiesForTheOrbitalShift
